import Mathlib

/-!
# Yttrium uptake with irreversible by-product readsorption

A pulse of yttrium tris(β-diketonate) meets a surface with N reactive hydroxyl sites per area. Each adsorbing yttrium consumes s sites and releases s protonated β-diketone molecules. A fraction b of these molecules readsorbs, each permanently blocking one further site. Sites are lost in these two ways alone, and readsorbed molecules release no further by-product. When all sites are used up, the yttrium uptake per area is N/(s(1 + b)), called the final uptake here; without readsorption it would be N/s. For the time course, b is constant and yttrium adsorbs per area at the rate k times the number of free sites per area, where k is the rate constant and t the time since the start, when all N sites are free.
-/

open Real

namespace YttriumUptakeWithIrreversibleByProduct

/-- Relative to the uptake N/s without readsorption, the final uptake N/(s(1 + b)) is lower by the fraction b/(1 + b). -/
theorem relative_uptake_loss_from_readsorption (N s b : ℝ) (hN : 0 < N) (hs : 0 < s) (hb : 0 < b) :
    1 - N / (s * (1 + b)) / (N / s) = b / (1 + b) := by
  field_simp
  ring

/-- The time derivative of the free-site density N exp(−s(1 + b)kt) is −s(1 + b)k times this density. -/
theorem time_derivative_of_free_site_density (N s b k t : ℝ) (hN : 0 < N) (hs : 0 < s) (hb : 0 < b) (hk : 0 < k) (ht : 0 < t) :
    deriv (fun t ↦ N * exp ((-s) * (1 + b) * k * t)) t = (-s) * (1 + b) * k * N * exp ((-s) * (1 + b) * k * t) := by
  have hder : HasDerivAt (fun t ↦ N * exp ((-s) * (1 + b) * k * t)) _ t :=
    ((hasDerivAt_id' _).const_mul ((-s) * (1 + b) * k)).exp.const_mul N
  rw [hder.deriv]
  ring

/-- At fixed s and b, the derivative of the logarithm of the final uptake with respect to ln N is 1. -/
theorem log_log_slope_of_uptake_in_site_density (N s b : ℝ) (hN : 0 < N) (hs : 0 < s) (hb : 0 < b) :
    N * deriv (fun N ↦ log (N / (s * (1 + b)))) N = 1 := by
  have hder : HasDerivAt (fun N ↦ log (N / (s * (1 + b)))) _ N :=
    ((hasDerivAt_id' _).div_const (s * (1 + b))).log (by positivity)
  rw [hder.deriv]
  field_simp

/-- At fixed N and b, the derivative of the logarithm of the final uptake with respect to ln s is −1. -/
theorem log_log_slope_of_uptake_in_sites_per_yttrium (N s b : ℝ) (hN : 0 < N) (hs : 0 < s) (hb : 0 < b) :
    s * deriv (fun s ↦ log (N / (s * (1 + b)))) s = -1 := by
  have hder : HasDerivAt (fun s ↦ log (N / (s * (1 + b)))) _ s :=
    ((hasDerivAt_const _ N).fun_div ((hasDerivAt_id' _).mul_const (1 + b)) (by positivity)).log (by positivity)
  rw [hder.deriv]
  field_simp
  ring

/-- At fixed N and s, the derivative of the logarithm of the final uptake with respect to ln b is −b/(1 + b). -/
theorem log_log_slope_of_uptake_in_readsorbed_fraction (N s b : ℝ) (hN : 0 < N) (hs : 0 < s) (hb : 0 < b) :
    b * deriv (fun b ↦ log (N / (s * (1 + b)))) b = (-b) / (1 + b) := by
  have hder : HasDerivAt (fun b ↦ log (N / (s * (1 + b)))) _ b :=
    ((hasDerivAt_const _ N).fun_div (((hasDerivAt_id' _).const_add 1).const_mul s) (by positivity)).log (by positivity)
  rw [hder.deriv]
  field_simp
  ring

end YttriumUptakeWithIrreversibleByProduct
